import Mathlib

/-!
# Atomic nitrogen from a plasma source: gas-phase recombination and wall loss

A steady plasma source fed with N₂ in Ar emits N and N₂ through an exit. The gas is uniform and Maxwellian at one temperature, and the N₂ density is held fixed. Atoms form by dissociation and are lost at the wall, through the exit and by three-body recombination in the gas, with Ar and N₂ as third bodies.

Recombination events occur at the rate Kn² per unit volume, where n is the atom density, and each removes two atoms. With n₀ the atom density without recombination and ν the loss frequency of atoms at wall and exit together, x = 2Kn₀/ν.

g is the probability that an atom striking the wall is lost, A the wall area without the exit, and w the exit area times its transmission probability. Without recombination, the flux ratio N/N₂ is proportional to 1/(gA + w).
-/

open Real

namespace AtomicNitrogenFromAPlasmaSource

/-- The value 2/(1 + √(1 + 4x)) for the atom density relative to n₀ satisfies the scaled steady atom balance with recombination, in which this relative density plus x times its square equals 1. -/
theorem atom_density_ratio_satisfies_balance (x : ℝ) (hx : 0 < x) :
    2 / (1 + √(1 + 4 * x)) + x * (2 / (1 + √(1 + 4 * x))) ^ 2 = 1 := by
  grind

/-- The logarithmic derivative of 1/(gA + w) with respect to ln g, at fixed A and w, is −gA/(gA + w). This is minus the wall's share of the effective loss area. -/
theorem log_sensitivity_of_inverse_loss_area_to_wall_loss_probability (g A w : ℝ) (hg : 0 < g) (hA : 0 < A) (hw : 0 < w) :
    g * deriv (fun g ↦ log (1 / (g * A + w))) g = (-g) * A / (g * A + w) := by
  have hder : HasDerivAt (fun g ↦ log (1 / (g * A + w))) _ g :=
    ((hasDerivAt_const _ 1).fun_div (((hasDerivAt_id' _).mul_const A).add_const w) (by positivity)).log (by positivity)
  rw [hder.deriv]
  field_simp
  ring

end AtomicNitrogenFromAPlasmaSource
